import Mathlib

/-!
# Conversion of ZnO to alumina by trimethylaluminium

Trimethylaluminium (TMA) vapour at constant pressure Pp converts the top of a flat ZnO film into alumina. TMA dissolves at the outer surface to the concentration Ss·Pp, diffuses through the converted layer of thickness xx with constant diffusivity Dd, and reacts irreversibly at the buried interface at the rate kk·Ci per area, where Ci is its concentration there. The product leaves unhindered, and storage of TMA in the layer is neglected.

With no converted layer at the start, the thickness xs after the exposure ee (pressure times time) is the positive root of xs² + Aa·xs = bb·ee. Here Aa = 2·Dd/kk and bb = 2·Dd·Ss/N, where N is the number of TMA molecules consumed per volume of converted layer formed.
-/

open Real

namespace ConversionOfZnoToAluminaBy

/-- With the interface concentration Ci = Ss·Pp/(1 + kk·xx/Dd), the diffusive flux of TMA through the layer equals its reaction rate per area at the buried interface. -/
theorem diffusive_flux_eq_interface_reaction_rate (Dd kk Ss Pp xx Ci : ℝ) (hDd : 0 < Dd) (hkk : 0 < kk) (hSs : 0 < Ss) (hPp : 0 < Pp)
    (hxx : 0 < xx) (eCi : Ci = Ss * Pp / (1 + kk * xx / Dd)) :
    Dd * (Ss * Pp - Ci) / xx = kk * Ci := by
  subst eCi
  field_simp
  ring

/-- With the same interface concentration, the reaction rate per area equals Dd·Ss·Pp/(xx + Dd/kk). -/
theorem reaction_rate_eq_of_layer_thickness (Dd kk Ss Pp xx Ci : ℝ) (hDd : 0 < Dd) (hkk : 0 < kk) (hSs : 0 < Ss) (hPp : 0 < Pp)
    (hxx : 0 < xx) (eCi : Ci = Ss * Pp / (1 + kk * xx / Dd)) :
    kk * Ci = Dd * Ss * Pp / (xx + Dd / kk) := by
  subst eCi
  field_simp
  ring

/-- The derivative of the converted thickness with respect to the exposure ee, at fixed Aa and bb, is bb/(2·xs + Aa). -/
theorem deriv_thickness_wrt_exposure (Aa bb ee xs : ℝ) (hAa : 0 < Aa) (hbb : 0 < bb) (hee : 0 < ee) (hne : 2 * xs + Aa ≠ 0)
    (exs : xs = (-Aa) / 2 + √(Aa ^ 2 / 4 + bb * ee)) :
    deriv (fun ee ↦ (-Aa) / 2 + √(Aa ^ 2 / 4 + bb * ee)) ee = bb / (2 * xs + Aa) := by
  subst exs
  have hder : HasDerivAt (fun ee ↦ (-Aa) / 2 + √(Aa ^ 2 / 4 + bb * ee)) _ ee :=
    ((((hasDerivAt_id' _).const_mul bb).const_add (Aa ^ 2 / 4)).sqrt (by positivity)).const_add ((-Aa) / 2)
  rw [hder.deriv]
  ring

/-- The derivative of the converted thickness with respect to the parameter bb, at fixed Aa and exposure ee, is ee/(2·xs + Aa). -/
theorem deriv_thickness_wrt_bb (Aa bb ee xs : ℝ) (hAa : 0 < Aa) (hbb : 0 < bb) (hee : 0 < ee) (hne : 2 * xs + Aa ≠ 0)
    (exs : xs = (-Aa) / 2 + √(Aa ^ 2 / 4 + bb * ee)) :
    deriv (fun bb ↦ (-Aa) / 2 + √(Aa ^ 2 / 4 + bb * ee)) bb = ee / (2 * xs + Aa) := by
  subst exs
  have hder : HasDerivAt (fun bb ↦ (-Aa) / 2 + √(Aa ^ 2 / 4 + bb * ee)) _ bb :=
    ((((hasDerivAt_id' _).mul_const ee).const_add (Aa ^ 2 / 4)).sqrt (by positivity)).const_add ((-Aa) / 2)
  rw [hder.deriv]
  ring

end ConversionOfZnoToAluminaBy
